import Mathlib

/-!
# Metal uptake and hydroxyl consumption on a hydroxylated oxide

A precursor MLₙ deposits metal M on a hydroxylated oxide that initially carries no ligands L. Each ligand either stays on the surface or leaves as HL, taking its hydrogen from one surface hydroxyl; no other product leaves, and no HL or water stays adsorbed. The metal uptake is then the sum of retained ligands and consumed hydroxyls, divided by n. All amounts are numbers per unit surface area.

n is the number of ligands per precursor molecule. NOH, also written x, is the net number of hydroxyls consumed. NL is the number of retained ligands at the steric limit, taken as independent of NOH. Where the retained ligands instead vary with x, they are modelled as L0 + sl·x², with L0 their value at x = 0 and sl the coefficient of x².
-/

open Real

namespace MetalUptakeAndHydroxylConsumptionOn

/-- If the retained ligands vary as L0 + sl·x² with the hydroxyls consumed x, the derivative of the metal uptake with respect to x is (1 + 2·sl·x)/n. -/
theorem uptake_slope_for_quadratic_ligand_retention (n L0 sl x : ℝ) (hn : 0 < n) (hL0 : 0 < L0) (hsl : 0 < sl) (hx : 0 < x) :
    deriv (fun x ↦ (L0 + sl * x ^ 2 + x) / n) x = (1 + 2 * sl * x) / n := by
  have hder : HasDerivAt (fun x ↦ (L0 + sl * x ^ 2 + x) / n) _ x :=
    (((((hasDerivAt_id' _).fun_pow 2).const_mul sl).const_add L0).fun_add (hasDerivAt_id' _)).div_const n
  rw [hder.deriv]
  ring

/-- At the steric limit, the average number of ligands lost per metal atom is n·NOH/(NL + NOH). Its derivative with respect to the hydroxyls consumed is n·NL/(NL + NOH)². -/
theorem deriv_ligands_lost_per_metal_at_steric_limit (n NL NOH : ℝ) (hn : 0 < n) (hNL : 0 < NL) (hNOH : 0 < NOH) :
    deriv (fun NOH ↦ n * NOH / (NL + NOH)) NOH = n * NL / (NL + NOH) ^ 2 := by
  have hder : HasDerivAt (fun NOH ↦ n * NOH / (NL + NOH)) _ NOH :=
    ((hasDerivAt_id' _).const_mul n).fun_div ((hasDerivAt_id' _).const_add NL) (by positivity)
  rw [hder.deriv]
  ring

/-- At the steric limit, the metal uptake minus the number of hydroxyls consumed equals (NL − (n − 1)·NOH)/n. -/
theorem uptake_minus_hydroxyls_consumed_at_steric_limit (n NL NOH : ℝ) (hn : 0 < n) (hNL : 0 < NL) (hNOH : 0 < NOH) :
    (NL + NOH) / n - NOH = (NL - (n - 1) * NOH) / n := by
  field_simp
  ring

end MetalUptakeAndHydroxylConsumptionOn
